import Mathlib

/-!
# Electron transfer through a single trap between two memory rows

A memory row is opened and closed periodically, and a single trap passes electrons to a cell of the neighbouring row. While the row is open, an empty trap captures an electron with probability 1/p² per unit time and a filled trap keeps its electron. While the row is closed, a filled trap emits with probability 1/q² per unit time and an empty trap stays empty. Every emitted electron reaches the neighbouring cell. The phases switch abruptly, and both times are independent of the charge already transferred.

Thus p and q are the square roots of the capture time and the emission time, and d is the fraction of the period during which the row is open. In the limit of short periods, the mean time per transferred electron is p²/d + q²/(1 − d), and the transfer rate is its reciprocal. This rate is largest at d = p/(p + q), where it equals 1/(p + q)².
-/

open Real

namespace ElectronTransferThroughASingleTrap

/-- The mean time per transferred electron in the fast-cycling limit equals (p + q)² plus the square of p(1 − d) − qd divided by d(1 − d). -/
theorem mean_transfer_time_eq_minimum_add_square_term (p q d : ℝ) (hp : 0 < p) (hq : 0 < q) (hd : 0 < d) (hne : 1 - d ≠ 0)
    (hne1 : d * (1 - d) ≠ 0) :
    p ^ 2 / d + q ^ 2 / (1 - d) = (p + q) ^ 2 + (p * (1 - d) - q * d) ^ 2 / (d * (1 - d)) := by
  field_simp
  ring

/-- The ratio of the fast-cycling transfer rate at open fraction d to the largest such rate is expressed through d and the optimal open fraction p/(p + q) alone. -/
theorem relative_transfer_rate_eq_duty_cycle_formula (p q d : ℝ) (hp : 0 < p) (hq : 0 < q) (hd : 0 < d)
    (hne : p ^ 2 / d + q ^ 2 / (1 - d) ≠ 0) (hne1 : 1 - d ≠ 0)
    (hne2 : d * (1 - d) + (d - p / (p + q)) ^ 2 ≠ 0) :
    (p + q) ^ 2 / (p ^ 2 / d + q ^ 2 / (1 - d)) = d * (1 - d) / (d * (1 - d) + (d - p / (p + q)) ^ 2) := by
  field_simp
  ring

end ElectronTransferThroughASingleTrap
